import Mathlib

/-!
# Growth on a rotating disc: continuity for a trial flow and the speed exponent of the growth rate

InP grows on a rotating disc from a dilute precursor in steady, laminar ideal-gas flow at fixed temperatures. Here p is the pressure, w the angular speed, r the radius and z the height above the disc. With η = z√(pw), the radial velocity has the similarity form r·w·F(η) and the axial mass flux is √(pw)·m(η). The first theorem uses trial profiles F = η·exp(−η) and m = −2(1 − (1 + η)·exp(−η)), with the density set equal to p.

For growth, transport and a first-order surface reaction act as resistances in series, 1/(ka·√(pw)) and 1/(kb·p), where ka is the transport coefficient and kb the surface reaction coefficient. Gm, the growth rate divided by the precursor mole fraction far from the disc, is taken to be the reciprocal of their sum.
-/

open Real

namespace GrowthOnARotatingDiscContinuity

/-- For positive z, p, w and r, the trial profiles F and m satisfy the axisymmetric continuity equation (1/r)·∂(r·ρ·u_r)/∂r + ∂(ρ·u_z)/∂z = 0, with density ρ = p, radial velocity u_r = r·w·F(η) and axial mass flux ρ·u_z = √(pw)·m(η). -/
theorem trial_similarity_flow_satisfies_continuity (z p w r : ℝ) (hz : 0 < z) (hp : 0 < p) (hw : 0 < w) (hr : 0 < r) :
    deriv (fun r ↦ r * p * (r * w * (z * √(p * w) * exp (-(z * √(p * w)))))) r / r + deriv (fun z ↦ √(p * w) * ((-2) * (1 - (1 + z * √(p * w)) * exp (-(z * √(p * w)))))) z = 0 := by
  have hder1 : HasDerivAt (fun r ↦ r * p * (r * w * (z * √(p * w) * exp (-(z * √(p * w)))))) _ r :=
    ((hasDerivAt_id' _).mul_const p).fun_mul (((hasDerivAt_id' _).mul_const w).mul_const (z * √(p * w) * exp (-(z * √(p * w)))))
  have hder2 : HasDerivAt (fun z ↦ √(p * w) * ((-2) * (1 - (1 + z * √(p * w)) * exp (-(z * √(p * w)))))) _ z :=
    ((((((hasDerivAt_id' _).mul_const (√(p * w))).const_add 1).fun_mul ((hasDerivAt_id' _).mul_const (√(p * w))).fun_neg.exp).const_sub 1).const_mul (-2)).const_mul (√(p * w))
  rw [hder1.deriv, hder2.deriv]
  grind

/-- For positive p, w, ka and kb, the speed exponent of the growth rate at fixed pressure, (w/Gm)·∂Gm/∂w, equals Gm/(2·ka·√(pw)), which is half of transport's share of the total resistance. -/
theorem speed_exponent_eq_half_transport_share (p w ka kb Gm : ℝ) (hp : 0 < p) (hw : 0 < w) (hka : 0 < ka) (hkb : 0 < kb)
    (eGm : Gm = 1 / (1 / (ka * √(p * w)) + 1 / (kb * p))) :
    w * deriv (fun w ↦ 1 / (1 / (ka * √(p * w)) + 1 / (kb * p))) w / Gm = Gm / (2 * ka * √(p * w)) := by
  subst eGm
  have hder : HasDerivAt (fun w ↦ 1 / (1 / (ka * √(p * w)) + 1 / (kb * p))) _ w :=
    (hasDerivAt_const _ 1).fun_div (((hasDerivAt_const _ 1).fun_div ((((hasDerivAt_id' _).const_mul p).sqrt (by positivity)).const_mul ka) (by positivity)).add_const (1 / (kb * p))) (by positivity)
  rw [hder.deriv]
  field_simp
  rw [Real.sq_sqrt (by positivity)]
  ring

end GrowthOnARotatingDiscContinuity
